import Mathlib

/-!
# Two time scales of a flame in a vented enclosure

A thin flame burns ideal gas in a rigid enclosure of volume V. The overpressure p is uniform and small against the ambient pressure Pₐ. Unburned gas of constant density rho0 leaves through a vent at the Bernoulli volume flow Q(p) = A0·√(2p/rho0), where A0 is the discharge coefficient times the vent area. Isentropic compression with heat capacity ratio γ gives k·dp/dt = G − Q, where k = V/(γPₐ) and G is the flame's net volume production. For fixed G, p0 is the overpressure at which Q = G, and the relaxation time near this balance is k/(dQ/dp).

A spherical flame of radius r has area 4πr². Neglecting compression of the burned gas, dr/dt = s0·u0, where s0 is the ratio of unburned to burned gas density and u0 is the burning velocity. The growth time is the flame area divided by its time derivative.
-/

open Real

namespace TwoTimeScalesOfAFlame

/-- For the vent flow Q(p) = A0·√(2p/rho0), the relaxation time k/(dQ/dp) at the overpressure p0 equals 2·k·p0/Q(p0). -/
theorem pressure_relaxation_time_of_vented_enclosure (k rho0 A0 p0 : ℝ) (hk : 0 < k) (hrho0 : 0 < rho0) (hA0 : 0 < A0) (hp0 : 0 < p0)
    (hne : deriv (fun p0 ↦ A0 * √(2 * p0 / rho0)) p0 ≠ 0) :
    k / deriv (fun p0 ↦ A0 * √(2 * p0 / rho0)) p0 = 2 * k * p0 / (A0 * √(2 * p0 / rho0)) := by
  have hder : HasDerivAt (fun p0 ↦ A0 * √(2 * p0 / rho0)) _ p0 :=
    ((((hasDerivAt_id' _).const_mul 2).div_const rho0).sqrt (by positivity)).const_mul A0
  rw [hder.deriv]
  grind

/-- For a spherical flame whose radius grows at the speed s0·u0, the area 4πr² divided by its rate of growth equals r/(2·s0·u0). -/
theorem area_growth_time_of_spherical_flame (r s0 u0 : ℝ) (hr : 0 < r) (hs0 : 0 < s0) (hu0 : 0 < u0)
    (hne : deriv (fun r ↦ 4 * π * r ^ 2) r * s0 * u0 ≠ 0) :
    4 * π * r ^ 2 / (deriv (fun r ↦ 4 * π * r ^ 2) r * s0 * u0) = r / (2 * s0 * u0) := by
  have hder : HasDerivAt (fun r ↦ 4 * π * r ^ 2) _ r :=
    ((hasDerivAt_id' _).fun_pow 2).const_mul (4 * π)
  rw [hder.deriv]
  field_simp
  ring

end TwoTimeScalesOfAFlame
